import Mathlib

/-!
# Charge transfer and density mismatch in the Miedema model

An atom of metal A is dissolved in metal B, and its heat of solution is modelled by the energy of the contact between unlike atomic cells. Both metals have background permittivity ep. An added charge density r in metal i costs the quadratic band-filling energy li²r²/(2·ep) per volume, which defines the response lengths lA and lB. Removing an electron from metal i costs eφi, and dp = φB − φA. uA and uB are the cube roots of the cell-boundary electron densities, relative to a fixed reference density. Changing ui to a common value u0 costs Kd(u0 − ui)²/(2li) per area.

The heat of solution is a positive factor times −P·dp² + Q·b² − rh, where b = |uB − uA|. P, Q and rh are the constants for charge transfer, density mismatch and additional bonding (hybridisation).
-/

open Real

namespace ChargeTransferAndDensityMismatchIn

/-- For the transferred charge per area σ = ep·dp/(lA + lB), the charge-transfer energy per area −σ·dp + σ²(lA + lB)/(2·ep) equals −ep·dp²/(2(lA + lB)). -/
theorem charge_transfer_energy_at_equilibrium_charge (lA lB ep dp : ℝ) (hlA : 0 < lA) (hlB : 0 < lB) (hep : 0 < ep) (hdp : 0 < dp) :
    (-(ep * dp / (lA + lB))) * dp + (ep * dp / (lA + lB)) ^ 2 * (lA + lB) / (2 * ep) = (-ep) * dp ^ 2 / (2 * (lA + lB)) := by
  field_simp
  ring

/-- The derivative of the density-mismatch energy per area with respect to the common boundary value u0 is zero at u0 = (lB·uA + lA·uB)/(lA + lB). -/
theorem density_mismatch_energy_stationary_at_weighted_mean (lA lB Kd uA uB : ℝ) (hlA : 0 < lA) (hlB : 0 < lB) (hKd : 0 < Kd) (huA : 0 < uA)
    (huB : 0 < uB) :
    deriv (fun u0 ↦ Kd * (u0 - uA) ^ 2 / (2 * lA) + Kd * (u0 - uB) ^ 2 / (2 * lB)) ((lB * uA + lA * uB) / (lA + lB)) = 0 := by
  have hder : HasDerivAt (fun u0 ↦ Kd * (u0 - uA) ^ 2 / (2 * lA) + Kd * (u0 - uB) ^ 2 / (2 * lB)) _ ((lB * uA + lA * uB) / (lA + lB)) :=
    (((((hasDerivAt_id' _).sub_const uA).fun_pow 2).const_mul Kd).div_const (2 * lA)).fun_add (((((hasDerivAt_id' _).sub_const uB).fun_pow 2).const_mul Kd).div_const (2 * lB))
  rw [hder.deriv]
  field_simp
  ring

/-- At the common boundary value (lB·uA + lA·uB)/(lA + lB), the density-mismatch energy per area equals Kd(uB − uA)²/(2(lA + lB)). -/
theorem density_mismatch_energy_at_weighted_mean (lA lB Kd uA uB : ℝ) (hlA : 0 < lA) (hlB : 0 < lB) (hKd : 0 < Kd) (huA : 0 < uA)
    (huB : 0 < uB) :
    Kd * ((lB * uA + lA * uB) / (lA + lB) - uA) ^ 2 / (2 * lA) + Kd * ((lB * uA + lA * uB) / (lA + lB) - uB) ^ 2 / (2 * lB) = Kd * (uB - uA) ^ 2 / (2 * (lA + lB)) := by
  field_simp
  ring

/-- The expression −P·dp² + Q·b² − rh, which sets the sign of the heat of solution, is zero when (Q/P)·b² − rh/P is inserted for dp². -/
theorem heat_of_solution_bracket_zero_at_sign_boundary (b rh P Q : ℝ) (hb : 0 < b) (hrh : 0 < rh) (hP : 0 < P) (hQ : 0 < Q) :
    (-P) * (Q / P * b ^ 2 - rh / P) + Q * b ^ 2 - rh = 0 := by
  field_simp
  ring

end ChargeTransferAndDensityMismatchIn
